import Mathlib

/-!
# The dc self-bias of a radio-frequency plasma

A zero-mean rf voltage with maximum x and minimum −m drives one electrode through a blocking capacitor; the other is grounded. The powered electrode acquires the dc self-bias eta. The ratio of peak grounded to peak powered sheath voltage is a (afn in the last theorem). Each sheath collapses at one voltage extremum, and the bulk carries no voltage, so eta = −(x − a·m)/(1 + a).

For sheaths of uniform ion density and constant total charge, u is the grounded sheath's share of the charge. In V₀(cos θ + r cos 2θ), r is the relative amplitude of the second harmonic.

The last theorem takes a sinusoid and lets each sheath keep a minimum voltage s and the bulk carry a voltage. There U is the drive amplitude minus the bulk voltage amplitude, and k is the grounded-to-powered ratio of peak sheath voltages, each reduced by s.
-/

open Real

namespace TheDcSelfBiasOfA

/-- The self-bias divided by the peak-to-peak voltage is a/(1 + a) − w/(1 + w), where w = x/m is the ratio of the waveform's maximum to the magnitude of its minimum. -/
theorem scaled_bias_eq_sheath_term_sub_waveform_term (a x m eta : ℝ) (ha : 0 < a) (hx : 0 < x) (hm : 0 < m)
    (eeta : eta = (-(x - a * m)) / (1 + a)) :
    eta / (x + m) = a / (1 + a) - x / m / (1 + x / m) := by
  subst eeta
  field_simp
  ring

/-- At a fixed waveform, a times the derivative of the self-bias with respect to a, which is its derivative with respect to ln a, equals the peak-to-peak voltage times a/(1 + a)². -/
theorem bias_sensitivity_to_log_sheath_ratio (a x m : ℝ) (ha : 0 < a) (hx : 0 < x) (hm : 0 < m) :
    a * deriv (fun a ↦ (-(x - a * m)) / (1 + a)) a = a * (x + m) / (1 + a) ^ 2 := by
  have hder : HasDerivAt (fun a ↦ (-(x - a * m)) / (1 + a)) _ a :=
    (((hasDerivAt_id' _).mul_const m).const_sub x).fun_neg.fun_div ((hasDerivAt_id' _).const_add 1) (by positivity)
  rw [hder.deriv]
  ring

/-- The grounded minus the powered sheath voltage, in units of the peak powered sheath voltage, is a·u² − (1 − u)². Its derivative with respect to the charge fraction u is 2a·u + 2(1 − u). -/
theorem deriv_net_sheath_voltage_wrt_charge_fraction (a u : ℝ) (ha : 0 < a) (hu : 0 < u) :
    deriv (fun u ↦ a * u ^ 2 - (1 - u) ^ 2) u = 2 * a * u + 2 * (1 - u) := by
  have hder : HasDerivAt (fun u ↦ a * u ^ 2 - (1 - u) ^ 2) _ u :=
    (((hasDerivAt_id' _).fun_pow 2).const_mul a).fun_sub (((hasDerivAt_id' _).const_sub 1).fun_pow 2)
  rw [hder.deriv]
  ring

/-- When the waveform has maximum 1 + r and minimum −(1 − r) in units of V₀, as it does for r up to 1/4, the self-bias in the same units is the pure sinusoid's value minus r. -/
theorem weak_second_harmonic_shifts_bias_by_neg_r (a r : ℝ) (ha : 0 < a) (hr : 0 < r) :
    (-(1 + r - a * (1 - r))) / (1 + a) = (-(1 - a)) / (1 + a) - r := by
  field_simp
  ring

/-- When the waveform has maximum 1 + r and minimum −(r + 1/(8r)) in units of V₀, as it does for r from 1/4 upwards, the self-bias in the same units is −(r(1 − a) + 1 − a/(8r))/(1 + a). -/
theorem bias_with_strong_second_harmonic (a r : ℝ) (ha : 0 < a) (hr : 0 < r) :
    (-(1 + r - a * (r + 1 / (8 * r)))) / (1 + a) = (-(r * (1 - a) + 1 - a / (8 * r))) / (1 + a) := by
  ring

/-- If the peak ratio afn is ((1 + k)s + 2kU)/((1 + k)s + 2U), the self-bias −(U + s)(1 − afn)/(1 + afn) equals −U(1 − k)/(1 + k). -/
theorem bias_from_peak_ratio_eq_bias_from_excursion_ratio (s k U afn : ℝ) (hs : 0 < s) (hk : 0 < k) (hU : 0 < U)
    (eafn : afn = ((1 + k) * s + 2 * k * U) / ((1 + k) * s + 2 * U)) :
    (-(U + s)) * (1 - afn) / (1 + afn) = (-U) * (1 - k) / (1 + k) := by
  subst eafn
  field_simp
  ring

end TheDcSelfBiasOfA
